import Mathlib

/-!
# Sensitivity of the germane flow in a double-dilution line to its three controller flows

In a double-dilution line, a source controller passes a flow Fs of germane in hydrogen with fixed germane mole fraction x₀. A diluent controller adds a flow Fd of pure hydrogen. An injection controller sends a flow Fi of the blend to the reactor, and the surplus is vented. All flows are molar and positive. With steady flow, complete mixing ahead of the split and no loss of germane, the delivered germane flow is Q = x₀·Fs·Fi/(Fs + Fd), so Fs·Fi/(Fs + Fd) in the theorems is Q/x₀. The symbol ws is the diluent share Fd/(Fs + Fd), and log is the natural logarithm. The logarithmic sensitivity of a quantity to a flow F is F times the derivative of its logarithm with respect to F, with the other flows fixed. It is the first-order weight with which a relative error in F enters that quantity.
-/

open Real

namespace SensitivityOfTheGermaneFlowIn

/-- The logarithmic sensitivity of Q/x₀ to the source flow Fs equals the diluent share ws. -/
theorem germane_flow_sensitivity_to_source_eq_diluent_share (Fs Fd Fi ws : ℝ) (hFs : 0 < Fs) (hFd : 0 < Fd) (hFi : 0 < Fi)
    (ews : ws = Fd / (Fs + Fd)) :
    Fs * deriv (fun Fs ↦ log (Fs * Fi / (Fs + Fd))) Fs = ws := by
  subst ews
  have hder : HasDerivAt (fun Fs ↦ log (Fs * Fi / (Fs + Fd))) _ Fs :=
    (((hasDerivAt_id' _).mul_const Fi).fun_div ((hasDerivAt_id' _).add_const Fd) (by positivity)).log (by positivity)
  rw [hder.deriv]
  field_simp
  ring

/-- The logarithmic sensitivity of Q/x₀ to the diluent flow Fd equals −ws, the negative of the diluent share. -/
theorem germane_flow_sensitivity_to_diluent_eq_neg_diluent_share (Fs Fd Fi ws : ℝ) (hFs : 0 < Fs) (hFd : 0 < Fd) (hFi : 0 < Fi)
    (ews : ws = Fd / (Fs + Fd)) :
    Fd * deriv (fun Fd ↦ log (Fs * Fi / (Fs + Fd))) Fd = -ws := by
  subst ews
  have hder : HasDerivAt (fun Fd ↦ log (Fs * Fi / (Fs + Fd))) _ Fd :=
    ((hasDerivAt_const _ (Fs * Fi)).fun_div ((hasDerivAt_id' _).const_add Fs) (by positivity)).log (by positivity)
  rw [hder.deriv]
  field_simp
  ring

/-- The logarithmic sensitivity of Q/x₀ to the injection flow Fi equals 1 at every dilution. -/
theorem germane_flow_sensitivity_to_injection_eq_one (Fs Fd Fi : ℝ) (hFs : 0 < Fs) (hFd : 0 < Fd) (hFi : 0 < Fi) :
    Fi * deriv (fun Fi ↦ log (Fs * Fi / (Fs + Fd))) Fi = 1 := by
  have hder : HasDerivAt (fun Fi ↦ log (Fs * Fi / (Fs + Fd))) _ Fi :=
    (((hasDerivAt_id' _).const_mul Fs).div_const (Fs + Fd)).log (by positivity)
  rw [hder.deriv]
  field_simp

/-- The logarithmic sensitivity of the total flow Fs + Fd ahead of the split to the source flow Fs equals 1 − ws. -/
theorem total_flow_sensitivity_to_source_eq_one_sub_diluent_share (Fs Fd ws : ℝ) (hFs : 0 < Fs) (hFd : 0 < Fd) (ews : ws = Fd / (Fs + Fd)) :
    Fs * deriv (fun Fs ↦ log (Fs + Fd)) Fs = 1 - ws := by
  subst ews
  have hder : HasDerivAt (fun Fs ↦ log (Fs + Fd)) _ Fs :=
    ((hasDerivAt_id' _).add_const Fd).log (by positivity)
  rw [hder.deriv]
  field_simp
  ring

end SensitivityOfTheGermaneFlowIn
